import Mathlib

/-!
# Quasi-momentum and effective mass of a Dirac particle in a periodic plane wave

A Dirac particle of mass ms moves in a classical plane wave (ħ = c = 1, metric +,−,−,−) with wave vector k = w(1,0,0,1), frequency w and phase φ = k·x. The linearly polarized transverse potential times the charge is ms·am·sin φ, with dimensionless amplitude am.

The four-momentum p = (p0, p1, p2, p3) has Minkowski square psq, not necessarily ms². Further, pm = p0 − p3, kp = k·p = w·pm and lift = ms²·am²/(4·kp). The quasi-momentum is Q = p + lift·k, and the shifted mass squared is m∗² = ms²(1 + am²/2).

The Volkov propagator between two points contains the mass M, with M² = ms²(1 + am²·V). Here V is the variance of sin φ over the phase interval between them, of length θ and midpoint sg. Its expression is taken as given:

V = 1/2 − sin θ/(2θ) − [(sin(θ/2)/(θ/2))² − sin θ/θ]·sin²(sg).
-/

open Real

namespace QuasiMomentumAndEffectiveMassOf

/-- For positive pm, ms, w and am, the quasi-momentum Q = p + lift·k satisfies Q² − m∗² = p² − ms², whether or not p is on the mass shell. -/
theorem quasi_momentum_sq_sub_shifted_mass_sq_eq (p1 p2 p3 pm ms w am kp lift p0 psq : ℝ) (hpm : 0 < pm) (hms : 0 < ms) (hw : 0 < w)
    (ham : 0 < am) (ekp : kp = w * pm) (elift : lift = ms ^ 2 * am ^ 2 / (4 * kp))
    (ep0 : p0 = p3 + pm) (epsq : psq = p0 ^ 2 - p1 ^ 2 - p2 ^ 2 - p3 ^ 2) :
    (p0 + w * lift) ^ 2 - p1 ^ 2 - p2 ^ 2 - (p3 + w * lift) ^ 2 - ms ^ 2 * (1 + am ^ 2 / 2) = psq - ms ^ 2 := by
  subst epsq ep0 elift ekp
  field_simp
  ring

/-- For a phase interval of one full period, θ = 2π, the expression for the variance V equals 1/2 at every midpoint sg. This is the value at which M² equals m∗². -/
theorem variance_over_one_period_eq_half (sg : ℝ) :
    1 / 2 - sin (2 * π) / (2 * (2 * π)) - ((sin (2 * π / 2) / (2 * π / 2)) ^ 2 - sin (2 * π) / (2 * π)) * (sin sg) ^ 2 = 1 / 2 := by
  norm_num

end QuasiMomentumAndEffectiveMassOf
